# A nonzero overlap population makes the sign of ICOHP depend on the energy zero

Lowering the energy zero of a one-electron problem by $c$ raises all its energies by $c$ and replaces the Hamiltonian matrix $H$ by $H+cS$, where $S$ is the overlap matrix of the basis. For real symmetric $H$ and $S$ with $S_{mm}=1$, and with the value of the Fermi level also raised by $c$, the density matrix $P$ does not change. The integrated crystal orbital Hamilton population between two sets of basis orbitals $A$ and $B$,

$$\mathrm{ICOHP}=\sum_{m\in A}\sum_{n\in B}P_{mn}H_{mn},$$

changes by $c$ times the overlap population $\sum_{m\in A}\sum_{n\in B}P_{mn}S_{mn}$. If that population is nonzero, a suitable $c$ gives ICOHP any real value, of either sign. Subtracting $S_{mn}(H_{mm}+H_{nn})/2$ from each $H_{mn}$ gives a sum that does not depend on $c$.

This matters when ICOHP values from calculations with different energy references are compared in a non-orthogonal basis; the result here is for finite real matrices, such as those of a molecule or of a finite cluster cut from a solid. Complex Bloch matrices and sums over $k$ points are not treated.

## Orbitals, occupations and the density matrix

The basis orbitals are labelled by a finite type `ι`, and all matrices are real.

In Lean 4 with Mathlib:

```lean
import Mathlib

open Matrix

namespace COHPEnergyZero

noncomputable section

variable {ι : Type*} [Fintype ι] [DecidableEq ι]
```

Let the columns of a square matrix $C$ hold the orbital coefficients, and let $e_i$ be the energy of orbital $i$. With $E=\mathrm{diag}(e_i)$, the generalised eigenvalue problem and the normalisation are

$$HC=SCE,\qquad C^{\mathsf T}SC=1.$$

Because $C$ is square, the set is complete. The second equation also forces $S$ to be positive definite, so linearly dependent basis functions are excluded. That such orbitals exist is a hypothesis wherever `IsOrbitalBasis` is assumed; it is not derived from properties of $H$ and $S$.

```lean
/-- The columns of `C` are a complete set of `S`-orthonormal orbitals solving the generalised
eigenvalue problem of `H` and `S` with orbital energies `e`. -/
def IsOrbitalBasis (H S C : Matrix ι ι ℝ) (e : ι → ℝ) : Prop :=
  H * C = S * C * diagonal e ∧ Cᵀ * S * C = 1
```

The occupation of an orbital is a function $f$ of its energy relative to the Fermi level $\mu$. The density matrix is

$$P=C\,\mathrm{diag}\big(f(e_i-\mu)\big)\,C^{\mathsf T}.$$

The function $f$ is arbitrary. It may be a step or a thermal distribution, and it carries any factor of 2 for spin. Orbitals of equal energy always receive equal occupation, so a partly filled degenerate level is described only by spreading its electrons evenly.

```lean
/-- The density matrix of orbitals `C` with energies `e`, where `f` gives the occupation as a
function of the energy relative to the Fermi level `μ`. -/
def density (f : ℝ → ℝ) (μ : ℝ) (C : Matrix ι ι ℝ) (e : ι → ℝ) : Matrix ι ι ℝ :=
  C * diagonal (fun i => f (e i - μ)) * Cᵀ
```

## Three sums over pairs of orbitals

ICOHP is the sum given above, taken directly over the density matrix instead of as an integral over energy. Each pair with $m\in A$ and $n\in B$ is counted once, without a factor of 2 for the reversed pair. In this convention a negative value is read as bonding.

```lean
omit [Fintype ι] [DecidableEq ι] in
/-- The integrated crystal orbital Hamilton population between the orbital sets `A` and `B`. -/
def icohp (P H : Matrix ι ι ℝ) (A B : Finset ι) : ℝ :=
  ∑ m ∈ A, ∑ n ∈ B, P m n * H m n
```

The overlap population has the same form, with $S_{mn}$ in place of $H_{mn}$.

```lean
/-- The overlap population between the orbital sets `A` and `B`. -/
def overlapPopulation (P S : Matrix ι ι ℝ) (A B : Finset ι) : ℝ :=
  ∑ m ∈ A, ∑ n ∈ B, P m n * S m n
```

The corrected sum measures each coupling against the mean of the two on-site energies, weighted by the overlap:

$$\sum_{m\in A}\sum_{n\in B}P_{mn}\Big(H_{mn}-\tfrac12 S_{mn}(H_{mm}+H_{nn})\Big).$$

```lean
/-- The Hamilton population with the overlap-weighted mean of the two on-site energies
subtracted from each coupling. -/
def correctedIcohp (P H S : Matrix ι ι ℝ) (A B : Finset ι) : ℝ :=
  ∑ m ∈ A, ∑ n ∈ B, P m n * (H m n - S m n * (H m m + H n n) / 2)
```

## The shift moves the energies and keeps the orbitals

For the shifted Hamiltonian,

$$(H+cS)C=HC+cSC,\qquad SC(E+c\,1)=SCE+cSC.$$

The term $cSC$ appears on both right-hand sides. Cancelling it shows that $C$ solves the shifted problem with energies $e_i+c$ exactly when it solves the original problem with energies $e_i$. The normalisation condition does not contain $H$ and stays as it is.

In the proof, `key` is the second of these equations, checked entry by entry, and `add_left_inj` performs the cancellation. The symbol `•` multiplies a matrix by a number.

```lean
/-- Orbitals solve the problem of `H + cS` with energies `e + c` exactly when they solve the
problem of `H` with energies `e`. -/
theorem isOrbitalBasis_shift (H S C : Matrix ι ι ℝ) (e : ι → ℝ) (c : ℝ) :
    IsOrbitalBasis (H + c • S) S C (fun i => e i + c) ↔ IsOrbitalBasis H S C e := by
  have key : S * C * diagonal (fun i => e i + c) = S * C * diagonal e + c • (S * C) := by
    ext i j
    simp only [Matrix.mul_diagonal, Matrix.add_apply, Matrix.smul_apply, smul_eq_mul]
    ring
  unfold IsOrbitalBasis
  rw [Matrix.add_mul, Matrix.smul_mul, key, add_left_inj]
```

## Degenerate levels leave the density matrix unique

A diagonalisation of $H+cS$ need not return the same $C$: signs may differ, and degenerate orbitals may be mixed. The density matrix must therefore be shown not to depend on that choice.

Let $(C,e)$ and $(C',e')$ both solve the problem of $H$ and $S$, with $E'=\mathrm{diag}(e'_j)$, and let $U=C^{\mathsf T}SC'$ be the overlap between the two sets of orbitals. Since $H$ and $S$ are symmetric, transposing $HC=SCE$ gives $C^{\mathsf T}H=EC^{\mathsf T}S$. Hence

$$EU=C^{\mathsf T}HC'=C^{\mathsf T}SC'E'=UE'.$$

Entry by entry this reads $e_iU_{ij}=U_{ij}e'_j$. Either $U_{ij}=0$ or $e_i=e'_j$, and in both cases

$$f(e_i-\mu)\,U_{ij}=U_{ij}\,f(e'_j-\mu).$$

With $F$ and $F'$ for the diagonal matrices of occupations, this is $FU=UF'$.

For square matrices a one-sided inverse is two-sided, so the normalisation conditions also give $CC^{\mathsf T}S=1$ and $SC'C'^{\mathsf T}=1$. Therefore

$$\begin{aligned}
C'F'C'^{\mathsf T}&=CC^{\mathsf T}S\,C'F'C'^{\mathsf T}=CUF'C'^{\mathsf T}\\
&=CFUC'^{\mathsf T}=CFC^{\mathsf T}\,SC'C'^{\mathsf T}=CFC^{\mathsf T}.
\end{aligned}$$

In the code, `h1` is the transposed eigenvalue equation, `hU` is $EU=UE'$, and `hF` is $FU=UF'$, with the two cases separated by `by_cases`. The completeness relations are `hC` and `hC'`, and the last `calc` block is the chain above.

```lean
/-- Any two complete sets of orbitals of the same symmetric `H` and `S` give the same density
matrix, also when energies are degenerate. -/
theorem density_unique {H S C C' : Matrix ι ι ℝ} {e e' : ι → ℝ}
    (hH : H.IsSymm) (hS : S.IsSymm) (h : IsOrbitalBasis H S C e)
    (h' : IsOrbitalBasis H S C' e') (f : ℝ → ℝ) (μ : ℝ) :
    density f μ C' e' = density f μ C e := by
  have h1 : Cᵀ * H = diagonal e * (Cᵀ * S) := by
    have h0 := congrArg Matrix.transpose h.1
    rw [transpose_mul, transpose_mul, transpose_mul, diagonal_transpose, hH.eq, hS.eq] at h0
    exact h0
  -- the overlap between the two orbital sets connects only equal energies
  have hU : diagonal e * (Cᵀ * S * C') = Cᵀ * S * C' * diagonal e' := by
    calc diagonal e * (Cᵀ * S * C') = diagonal e * (Cᵀ * S) * C' := by
          simp only [Matrix.mul_assoc]
      _ = Cᵀ * (H * C') := by rw [← h1, Matrix.mul_assoc]
      _ = Cᵀ * S * C' * diagonal e' := by rw [h'.1]; simp only [Matrix.mul_assoc]
  -- hence it also connects only equal occupations
  have hF : diagonal (fun i => f (e i - μ)) * (Cᵀ * S * C')
      = Cᵀ * S * C' * diagonal (fun i => f (e' i - μ)) := by
    ext i j
    have hij := congrFun (congrFun hU i) j
    simp only [Matrix.diagonal_mul, Matrix.mul_diagonal] at hij ⊢
    by_cases hz : (Cᵀ * S * C') i j = 0
    · rw [hz, mul_zero, zero_mul]
    · have he : e i = e' j := mul_right_cancel₀ hz (hij.trans (mul_comm _ _))
      rw [he, mul_comm]
  have hC : C * (Cᵀ * S) = 1 := mul_eq_one_comm.mp h.2
  have hC' : S * C' * C'ᵀ = 1 := by
    apply mul_eq_one_comm.mp
    rw [← Matrix.mul_assoc]
    exact h'.2
  unfold density
  calc C' * diagonal (fun i => f (e' i - μ)) * C'ᵀ
      = C * (Cᵀ * S) * (C' * diagonal (fun i => f (e' i - μ)) * C'ᵀ) := by
        rw [hC, Matrix.one_mul]
    _ = C * (Cᵀ * S * C' * diagonal (fun i => f (e' i - μ))) * C'ᵀ := by
        simp only [Matrix.mul_assoc]
    _ = C * diagonal (fun i => f (e i - μ)) * Cᵀ * (S * C' * C'ᵀ) := by
        rw [← hF]; simp only [Matrix.mul_assoc]
    _ = C * diagonal (fun i => f (e i - μ)) * Cᵀ := by rw [hC', Matrix.mul_one]
```

## ICOHP moves by the overlap population

At fixed $P$ the change follows from linearity:

$$\sum_{m\in A}\sum_{n\in B}P_{mn}(H_{mn}+cS_{mn})=\sum_{m\in A}\sum_{n\in B}P_{mn}H_{mn}+c\sum_{m\in A}\sum_{n\in B}P_{mn}S_{mn}.$$

The proof merges the right-hand side into one double sum and compares it with the left term by term. No symmetry or normalisation is needed.

```lean
omit [Fintype ι] [DecidableEq ι] in
/-- At fixed density matrix, replacing `H` by `H + cS` adds `c` times the overlap population to
the integrated Hamilton population. -/
theorem icohp_shift (P H S : Matrix ι ι ℝ) (A B : Finset ι) (c : ℝ) :
    icohp P (H + c • S) A B = icohp P H A B + c * overlapPopulation P S A B := by
  simp only [icohp, overlapPopulation, Finset.mul_sum, ← Finset.sum_add_distrib]
  refine Finset.sum_congr rfl fun m _ => Finset.sum_congr rfl fun n _ => ?_
  simp only [Matrix.add_apply, Matrix.smul_apply, smul_eq_mul]
  ring
```

## The on-site correction cancels the shift

With $S_{mm}=S_{nn}=1$, each on-site energy rises by exactly $c$, while the coupling $H_{mn}$ rises by $cS_{mn}$. The change of each bracket in the corrected sum is

$$cS_{mn}-\tfrac12S_{mn}(c+c)=0.$$

The hypothesis `hd` is the unit diagonal of $S$, which stands for normalised basis orbitals. Independence of the energy zero does not by itself turn the corrected sum into a bond energy.

```lean
omit [Fintype ι] [DecidableEq ι] in
/-- At fixed density matrix and for normalised basis orbitals, the corrected Hamilton population
is the same for `H + cS` as for `H`. -/
theorem correctedIcohp_shift (P H : Matrix ι ι ℝ) {S : Matrix ι ι ℝ} (hd : ∀ i, S i i = 1)
    (A B : Finset ι) (c : ℝ) :
    correctedIcohp P (H + c • S) S A B = correctedIcohp P H S A B := by
  unfold correctedIcohp
  refine Finset.sum_congr rfl fun m _ => Finset.sum_congr rfl fun n _ => ?_
  simp only [Matrix.add_apply, Matrix.smul_apply, smul_eq_mul, hd]
  ring
```

## Orbital energies and Fermi level raised together

Now let $(C',e')$ be any complete set of orbitals of $H+cS$, and take the Fermi level $\mu+c$. The original orbitals $C$ also solve the shifted problem, with energies $e_i+c$. By uniqueness, both sets give the same density matrix, and since

$$(e_i+c)-(\mu+c)=e_i-\mu,$$

the occupations are the original ones. So $P$ is unchanged, and the two preceding results apply to it.

The theorem `energy_zero_shift` states three things: equality of the density matrices, the change of ICOHP by $c$ times the overlap population, and equality of the corrected sums. Its hypotheses are symmetry of $H$ and $S$, the unit diagonal, and a complete set of orbitals for each of the two problems. Moving the Fermi level along is the physical condition that a new energy zero must not change the filling of the levels.

In the proof, `hP` combines `density_unique` for the matrix $H+cS$, which is again symmetric, with `isOrbitalBasis_shift`.

```lean
/-- Let `H` and `S` be symmetric, let `S` have unit diagonal, and let `C` and `C'` be complete sets
of orbitals of `H` and of `H + cS`. With the Fermi level `μ` for `H` and `μ + c` for `H + cS`, the
density matrix is unchanged, the integrated Hamilton population moves by `c` times the overlap
population, and the corrected Hamilton population is unchanged. -/
theorem energy_zero_shift {H S C C' : Matrix ι ι ℝ} {e e' : ι → ℝ} {c : ℝ}
    (hH : H.IsSymm) (hS : S.IsSymm) (hd : ∀ i, S i i = 1)
    (h : IsOrbitalBasis H S C e) (h' : IsOrbitalBasis (H + c • S) S C' e')
    (f : ℝ → ℝ) (μ : ℝ) (A B : Finset ι) :
    density f (μ + c) C' e' = density f μ C e ∧
    icohp (density f (μ + c) C' e') (H + c • S) A B
      = icohp (density f μ C e) H A B + c * overlapPopulation (density f μ C e) S A B ∧
    correctedIcohp (density f (μ + c) C' e') (H + c • S) S A B
      = correctedIcohp (density f μ C e) H S A B := by
  have hP : density f (μ + c) C' e' = density f μ C e := by
    rw [density_unique (hH.add (hS.smul c)) hS ((isOrbitalBasis_shift H S C e c).mpr h) h']
    simp only [density, add_sub_add_right_eq_sub]
  rw [hP]
  exact ⟨rfl, icohp_shift _ _ _ _ _ _, correctedIcohp_shift _ _ hd _ _ _⟩
```

## Every value of ICOHP is reached at one shift

Write $q$ for the overlap population and let $t$ be any real number. If $q\neq0$, the equation

$$\mathrm{ICOHP}+c\,q=t$$

has the single solution $c=(t-\mathrm{ICOHP})/q$. Choosing $t$ negative or positive gives either sign.

The theorem is stated for a fixed matrix $P$, which need not come from orbitals. When it does, `energy_zero_shift` identifies $P$ as the density matrix of the shifted problem too. The quantifier `∃!` means that exactly one $c$ exists; the proof first inserts the solution and then solves for $c$ to show that there is no other.

```lean
omit [Fintype ι] [DecidableEq ι] in
/-- At fixed density matrix with nonzero overlap population, every real number `t` is the integrated
Hamilton population of `H + cS` for exactly one real `c`. -/
theorem icohp_takes_every_value (P H S : Matrix ι ι ℝ) (A B : Finset ι)
    (hq : overlapPopulation P S A B ≠ 0) (t : ℝ) :
    ∃! c : ℝ, icohp P (H + c • S) A B = t := by
  refine ⟨(t - icohp P H A B) / overlapPopulation P S A B, ?_, ?_⟩
  · simp only [icohp_shift]
    rw [div_mul_cancel₀ _ hq]
    ring
  · intro c hc
    simp only [icohp_shift] at hc
    rw [eq_div_iff hq]
    linarith
```

## A dimer whose ICOHP changes sign

Take two equivalent sites, labelled 0 and 1, with one normalised orbital each. In arbitrary energy units the on-site energy is $-7$ and the coupling is $-25$.

```lean
/-- Hamiltonian of a symmetric dimer with one orbital per site. -/
def dimerH : Matrix (Fin 2) (Fin 2) ℝ := !![-7, -25; -25, -7]
```

The overlap of the two orbitals is $7/25$.

```lean
/-- Overlap matrix of the dimer. -/
def dimerS : Matrix (Fin 2) (Fin 2) ℝ := !![1, 7/25; 7/25, 1]
```

The in-phase and out-of-phase combinations have the energies

$$\frac{-7-25}{1+7/25}=-25,\qquad \frac{-7+25}{1-7/25}=25.$$

Their squared norms before normalisation are $2(1+7/25)=(8/5)^2$ and $2(1-7/25)=(6/5)^2$. The normalised coefficients are therefore $(5/8,5/8)$ and $(5/6,-5/6)$, which form the columns of $C$.

```lean
/-- Orbital coefficients of the dimer: the in-phase and the out-of-phase combination. -/
def dimerC : Matrix (Fin 2) (Fin 2) ℝ := !![5/8, 5/6; 5/8, -5/6]
```

Levels at or below the Fermi level hold two electrons, and higher levels are empty.

```lean
/-- Double occupation of all levels up to the Fermi level. -/
def aufbau (x : ℝ) : ℝ := if x ≤ 0 then 2 else 0
```

With $\mu=0$ only the in-phase orbital is filled, so

$$P_{01}=2\cdot\tfrac58\cdot\tfrac58=\tfrac{25}{32}.$$

For $A=\{0\}$ and $B=\{1\}$ the overlap population is $\frac{25}{32}\cdot\frac{7}{25}=\frac{7}{32}$, and

$$\mathrm{ICOHP}=\tfrac{25}{32}\cdot(-25)=-\tfrac{625}{32}.$$

A shift by $c=100$ changes the coupling to $-25+28=3$, and ICOHP becomes $\frac{25}{32}\cdot3=\frac{75}{32}$. The filled orbital is the same in-phase combination in both cases, yet the sign has changed from bonding to antibonding. The corrected sum is $-18$ before and after the shift.

The theorem `dimer_witness` checks the symmetry of both matrices, the unit diagonal, the orbital equations and the three signs: positive overlap population, negative ICOHP for $H$, and positive ICOHP for $H+100S$. Its proof computes $P_{01}$ once, as `hP`, and verifies the matrix conditions entry by entry.

```lean
/-- The dimer matrices `H` and `S` are symmetric, `S` has unit diagonal, and `dimerC` is a complete
set of orbitals with energies -25 and 25. With the density matrix of these orbitals at Fermi level
0, the overlap population is positive, and the integrated Hamilton population is negative for `H`
but positive for `H + 100 S`. -/
theorem dimer_witness :
    dimerH.IsSymm ∧ dimerS.IsSymm ∧ (∀ i, dimerS i i = 1) ∧
    IsOrbitalBasis dimerH dimerS dimerC ![-25, 25] ∧
    0 < overlapPopulation (density aufbau 0 dimerC ![-25, 25]) dimerS {0} {1} ∧
    icohp (density aufbau 0 dimerC ![-25, 25]) dimerH {0} {1} < 0 ∧
    0 < icohp (density aufbau 0 dimerC ![-25, 25]) (dimerH + (100 : ℝ) • dimerS) {0} {1} := by
  -- only the in-phase orbital is occupied
  have hP : density aufbau 0 dimerC ![-25, 25] 0 1 = 25 / 32 := by
    unfold density
    rw [Matrix.mul_apply]
    simp only [Matrix.mul_diagonal, Matrix.transpose_apply, Fin.sum_univ_two]
    norm_num [dimerC, aufbau]
  refine ⟨Matrix.IsSymm.ext ?_, Matrix.IsSymm.ext ?_, ?_, ⟨?_, ?_⟩, ?_, ?_, ?_⟩
  · intro i j
    fin_cases i <;> fin_cases j <;> simp [dimerH]
  · intro i j
    fin_cases i <;> fin_cases j <;> simp [dimerS]
  · intro i
    fin_cases i <;> simp [dimerS]
  · ext i j
    fin_cases i <;> fin_cases j <;>
      simp [dimerH, dimerS, dimerC, Matrix.mul_apply, Fin.sum_univ_succ,
        Matrix.diagonal_apply] <;> norm_num
  · ext i j
    fin_cases i <;> fin_cases j <;>
      simp [dimerS, dimerC, Matrix.mul_apply, Fin.sum_univ_succ] <;> norm_num
  · simp only [overlapPopulation, Finset.sum_singleton, hP]
    norm_num [dimerS]
  · simp only [icohp, Finset.sum_singleton, hP]
    norm_num [dimerH]
  · simp only [icohp, Finset.sum_singleton, hP]
    norm_num [dimerH, dimerS]

end

end COHPEnergyZero
```

```lean
#print axioms COHPEnergyZero.energy_zero_shift
-- 'COHPEnergyZero.energy_zero_shift' depends on axioms: [propext, Classical.choice, Quot.sound]
#print axioms COHPEnergyZero.icohp_takes_every_value
-- 'COHPEnergyZero.icohp_takes_every_value' depends on axioms: [propext, Classical.choice, Quot.sound]
```
